import Mathlib

/-!
# Diffusion-controlled sliding of a wavy grain boundary

Two rigid grains slide along a shear-free boundary y = a·cos(qx) of small slope amplitude aq, with wavelength Ls = 2π/q and peak-to-valley height Hs = 2a, under remote shear stress ts. Diffusion keeps the boundary closed. Dl and Db are the lattice and boundary diffusivities, dl the boundary thickness, Om the atomic volume, th the thermal energy kT. The following relations are premises. The normal stress (tension positive) is sg·sin(qx). The chemical potential in the upper grain, relative to its stress-free value, is −Om·sg·sin(qx)·exp(−qy), and the lattice volume flux is −Dl/th times its gradient. Lattice and boundary diffusion together deposit a volume per unit area and time equal to K(q) = (Om/th)(2·Dl·q + dl·Db·q²) times the normal stress. Volume and force balance give the sliding speed U = 2·ts·K(q)/(aq)². Lc = π·dl·Db/Dl is the wavelength at which both paths contribute equally.
-/

open Real

namespace DiffusionControlledSlidingOfAWavy

/-- The lattice volume flux from the upper grain into the boundary at y = 0, doubled to count both grains, equals 2·Dl·Om·q·sg·sin(qx)/th. -/
theorem lattice_supply_to_boundary (x q sg th Om Dl : ℝ) (hx : 0 < x) (hq : 0 < q) (hsg : 0 < sg) (hth : 0 < th)
    (hOm : 0 < Om) (hDl : 0 < Dl) :
    2 * (Dl / th * deriv (fun y ↦ (-Om) * sg * sin (q * x) * exp ((-q) * y)) 0) = 2 * Dl * Om * q * sg * sin (q * x) / th := by
  have hder : HasDerivAt (fun y ↦ (-Om) * sg * sin (q * x) * exp ((-q) * y)) _ 0 :=
    ((hasDerivAt_id' _).const_mul (-q)).exp.const_mul ((-Om) * sg * sin (q * x))
  rw [hder.deriv]
  simp
  ring

/-- The sliding speed 2·ts·K(q)/(aq)² equals (ts·Om/th)(2/a²)(2·Dl/q + dl·Db), the sum of a lattice term and a boundary term. -/
theorem sliding_speed_in_amplitude_and_wavenumber (q a th Om Dl Db dl ts : ℝ) (hq : 0 < q) (ha : 0 < a) (hth : 0 < th) (hOm : 0 < Om)
    (hDl : 0 < Dl) (hDb : 0 < Db) (hdl : 0 < dl) (hts : 0 < ts) :
    2 * ts * (Om / th) * (2 * Dl * q + dl * Db * q ^ 2) / (a * q) ^ 2 = ts * Om / th * (2 / a ^ 2) * (2 * Dl / q + dl * Db) := by
  field_simp

/-- With a = Hs/2 and q = 2π/Ls, the sliding speed 2·ts·K(q)/(aq)² equals (8/π)(ts·Om/th)(Ls/Hs²)·Dl·(1 + π·dl·Db/(Ls·Dl)). -/
theorem sliding_speed_in_height_and_wavelength (th Om Dl Db dl ts Ls Hs : ℝ) (hth : 0 < th) (hOm : 0 < Om) (hDl : 0 < Dl) (hDb : 0 < Db)
    (hdl : 0 < dl) (hts : 0 < ts) (hLs : 0 < Ls) (hHs : 0 < Hs) :
    2 * ts * (Om / th) * (2 * Dl * (2 * π / Ls) + dl * Db * (2 * π / Ls) ^ 2) / (Hs / 2 * (2 * π / Ls)) ^ 2 = 8 / π * (ts * Om / th) * (Ls / Hs ^ 2) * Dl * (1 + π * dl * Db / (Ls * Dl)) := by
  field_simp
  ring

/-- For a wave with q = 2π/Ls and a ripple of a quarter of its wavelength, the ratio K(q)/K(4q) equals (Ls + Lc)/(4·Ls + 16·Lc). Here the common factor Om/th is cancelled and Db is written as Lc·Dl/(π·dl). -/
theorem transport_coefficient_ratio_for_quarter_wavelength_ripple (Dl dl Ls Lc : ℝ) (hDl : 0 < Dl) (hdl : 0 < dl) (hLs : 0 < Ls) (hLc : 0 < Lc) :
    (2 * Dl * (2 * π / Ls) + dl * (Lc * Dl / (π * dl)) * (2 * π / Ls) ^ 2) / (2 * Dl * 4 * (2 * π / Ls) + dl * (Lc * Dl / (π * dl)) * (4 * (2 * π / Ls)) ^ 2) = (Ls + Lc) / (4 * Ls + 16 * Lc) := by
  field_simp
  ring

end DiffusionControlledSlidingOfAWavy
